import Mathlib

/-!
# Diffusion-limited growth of a titanium crystal bar in the van Arkel–de Boer process

A titanium filament, a smooth, dense cylinder of radius x, grows on the axis of a cylindrical vessel of radius Rs lined with crude metal; rho is the distance from the axis. A dilute iodide with one titanium atom per molecule carries the metal inward by radial Fick diffusion with constant coefficient D. Its concentration c has fixed equilibrium values c_w at the wall and c_f at the filament, with Δc = c_w − c_f > 0.

The profile is taken as steady for the current radius: (c − c_f)/Δc = ln(rho/x)/ln(Rs/x). The inward molar flow per unit length is 2π·rho·D·∂c/∂rho. In this model the time to grow from radius x₀ to x is (F(x) − F(x₀))/(V_m·D·Δc), where V_m is the metal's molar volume and F(x) = (x²/2)·ln(Rs/x) + x²/4 is the growth function. In the theorems, log is the natural logarithm.
-/

open Real

namespace DiffusionLimitedGrowthOfATitanium

/-- For positive x, rho and Rs with ln(Rs/x) ≠ 0, the circumference 2π·rho times the derivative of the profile ln(rho/x)/ln(Rs/x) with respect to rho equals 2π/ln(Rs/x). This quantity, the inward flow per unit length divided by D·Δc, does not depend on rho. -/
theorem normalized_radial_flow_independent_of_distance (x rho Rs : ℝ) (hx : 0 < x) (hrho : 0 < rho) (hRs : 0 < Rs) (hne : log (Rs / x) ≠ 0) :
    2 * π * rho * deriv (fun rho ↦ log (rho / x) / log (Rs / x)) rho = 2 * π / log (Rs / x) := by
  have hder : HasDerivAt (fun rho ↦ log (rho / x) / log (Rs / x)) _ rho :=
    (((hasDerivAt_id' _).div_const x).log (by positivity)).div_const (log (Rs / x))
  rw [hder.deriv]
  field_simp

/-- For positive x and Rs, the derivative of the growth function F = (x²/2)·ln(Rs/x) + x²/4 with respect to the vessel radius Rs, at fixed filament radius x, equals x²/(2·Rs). -/
theorem growth_function_derivative_wrt_vessel_radius (x Rs : ℝ) (hx : 0 < x) (hRs : 0 < Rs) :
    deriv (fun Rs ↦ x ^ 2 / 2 * log (Rs / x) + x ^ 2 / 4) Rs = x ^ 2 / (2 * Rs) := by
  have hder : HasDerivAt (fun Rs ↦ x ^ 2 / 2 * log (Rs / x) + x ^ 2 / 4) _ Rs :=
    ((((hasDerivAt_id' _).div_const x).log (by positivity)).const_mul (x ^ 2 / 2)).add_const (x ^ 2 / 4)
  rw [hder.deriv]
  field_simp

end DiffusionLimitedGrowthOfATitanium
